import Mathlib

/-!
# Ion capture by an induced dipole: spring model and radial motion

An ion and a neutral move classically relative to each other and interact only through the point dipole that the ion induces in the neutral. The neutral is modelled as charges +q0 and −q0 joined by an isotropic spring of constant k0 and zero rest length. The ion's field at the neutral has magnitude f. A displacement s of the charges along the field costs the energy k0 s²/2 − q0 f s, and the spring follows the field without delay.

For the radial motion, w is the square of the impact parameter and g is the square of the critical impact parameter, below which the pair is captured. At separation r, with u = 1/r², the radial kinetic energy divided by the collision energy is 1 − w u + g² u²/4.
-/

open Real

namespace IonCaptureByAnInducedDipole

/-- The derivative of the spring-and-field energy with respect to the displacement s is zero at s = q0 f/k0. -/
theorem energy_derivative_zero_at_induced_displacement (f q0 k0 : ℝ) (hf : 0 < f) (hq0 : 0 < q0) (hk0 : 0 < k0) :
    deriv (fun s ↦ k0 * s ^ 2 / 2 - q0 * f * s) (q0 * f / k0) = 0 := by
  have hder : HasDerivAt (fun s ↦ k0 * s ^ 2 / 2 - q0 * f * s) _ (q0 * f / k0) :=
    ((((hasDerivAt_id' _).fun_pow 2).const_mul k0).div_const 2).fun_sub ((hasDerivAt_id' _).const_mul (q0 * f))
  rw [hder.deriv]
  grind

/-- At the displacement q0 f/k0, the energy of the spring and its coupling to the field equals −q0² f²/(2 k0). -/
theorem energy_at_induced_displacement (f q0 k0 : ℝ) (hf : 0 < f) (hq0 : 0 < q0) (hk0 : 0 < k0) :
    k0 * (q0 * f / k0) ^ 2 / 2 - q0 * f * (q0 * f / k0) = (-q0 ^ 2) * f ^ 2 / (2 * k0) := by
  field_simp
  ring

/-- At u = 2w/g², the expression for the ratio of radial kinetic energy to collision energy takes the value 1 − w²/g². -/
theorem radial_energy_ratio_at_two_w_div_g_sq (g w : ℝ) (hg : 0 < g) (hw : 0 < w) :
    1 - w * (2 * w / g ^ 2) + g ^ 2 * (2 * w / g ^ 2) ^ 2 / 4 = 1 - w ^ 2 / g ^ 2 := by
  field_simp
  ring

end IonCaptureByAnInducedDipole
